import Mathlib

/-!
# Temple's bound on the hydrogen ground level from a detuned Slater function

Hydrogen is treated with a fixed proton, without spin or relativity, in atomic units; its two lowest levels are taken as E₁ = −1/2 and E₂ = −1/8. The normalised trial function is proportional to exp(−z·r), with exponent z > 0. Its mean energy rz = (z² − 2z)/2 and energy variance vz = z²(z − 1)² are taken as given, so its energy spread is z|z − 1|. Temple's lower bound on E₁, valid for rz < E₂, is Lz = rz − vz/(E₂ − rz). Weinstein's interval is the mean energy plus or minus the spread.

For a general state with mean energy ρ, sg > 0 is the energy spread and gp = b − ρ > 0 is the gap up to the energy b used in Temple's bound ρ − sg²/gp. The theorems are algebraic identities among these quantities.
-/

open Real

namespace TempleSBoundOnTheHydrogen

/-- The gap E₂ − rz from the trial function's mean energy to the second level equals 3/8 − (z − 1)²/2. -/
theorem gap_from_mean_energy_to_second_level (z rz : ℝ) (hz : 0 < z) (erz : rz = (z ^ 2 - 2 * z) / 2) :
    (-1) / 8 - rz = 3 / 8 - (z - 1) ^ 2 / 2 := by
  subst erz
  ring

/-- When the gap E₂ − rz is nonzero, the ground level minus Temple's expression is E₁ − Lz = (z − 1)²·[z²/(3/8 − (z − 1)²/2) − 1/2]. -/
theorem ground_level_minus_temple_bound (z rz vz Lz : ℝ) (hz : 0 < z) (hne : (-1) / 8 - rz ≠ 0)
    (hne1 : 3 / 8 - (z - 1) ^ 2 / 2 ≠ 0) (erz : rz = (z ^ 2 - 2 * z) / 2)
    (evz : vz = z ^ 2 * (z - 1) ^ 2) (eLz : Lz = rz - vz / ((-1) / 8 - rz)) :
    (-1) / 2 - Lz = (z - 1) ^ 2 * (z ^ 2 / (3 / 8 - (z - 1) ^ 2 / 2) - 1 / 2) := by
  subst eLz evz erz
  ring

/-- The quantity z(1 − z), which is the energy spread for z ≤ 1, minus the gap 3/8 − (z − 1)²/2 from the mean energy to E₂ equals (1/4 − z²)/2. -/
theorem spread_minus_gap_for_exponent_below_one (z : ℝ) (hz : 0 < z) :
    z * (1 - z) - (3 / 8 - (z - 1) ^ 2 / 2) = (1 / 4 - z ^ 2) / 2 := by
  ring

/-- The quantity z(z − 1), which is the energy spread for z ≥ 1, minus the gap 3/8 − (z − 1)²/2 from the mean energy to E₂ equals (12z² − 16z + 1)/8. -/
theorem spread_minus_gap_for_exponent_above_one (z : ℝ) (hz : 0 < z) :
    z * (z - 1) - (3 / 8 - (z - 1) ^ 2 / 2) = (12 * z ^ 2 - 16 * z + 1) / 8 := by
  ring

/-- For a state with weights gp²/(gp² + sg²) and sg²/(gp² + sg²) on two levels at ρ − sg²/gp and ρ + gp respectively, the mean deviation of the energy from ρ is zero. -/
theorem two_level_state_mean_deviation_zero (sg gp : ℝ) (hsg : 0 < sg) (hgp : 0 < gp) :
    ((-(sg ^ 2 / gp)) * gp ^ 2 + gp * sg ^ 2) / (gp ^ 2 + sg ^ 2) = 0 := by
  field_simp
  ring

/-- For a state with weights gp²/(gp² + sg²) and sg²/(gp² + sg²) on two levels at ρ − sg²/gp and ρ + gp respectively, the mean square deviation of the energy from ρ is sg². -/
theorem two_level_state_mean_square_deviation_eq_spread_squared (sg gp : ℝ) (hsg : 0 < sg) (hgp : 0 < gp) :
    (sg ^ 4 / gp ^ 2 * gp ^ 2 + gp ^ 2 * sg ^ 2) / (gp ^ 2 + sg ^ 2) = sg ^ 2 := by
  field_simp
  ring

/-- When the trial function's mean energy rz differs from the ground level E₁, the energy rz + vz/(rz − E₁) equals rz + 2z². -/
theorem mean_energy_plus_variance_over_excess_energy (z rz vz : ℝ) (hz : 0 < z) (hne : rz + 1 / 2 ≠ 0) (erz : rz = (z ^ 2 - 2 * z) / 2)
    (evz : vz = z ^ 2 * (z - 1) ^ 2) :
    rz + vz / (rz + 1 / 2) = rz + 2 * z ^ 2 := by
  subst evz erz
  grind

end TempleSBoundOnTheHydrogen
